import Mathlib

/-!
# Escape times in metadynamics with an exponentially growing escape rate

In metadynamics a growing bias potential helps a system escape from a metastable basin at temperature T. Escape is assumed rare and memoryless, and the bias grows slowly enough for the basin to stay in equilibrium. The bias level of the basin rises as r·t and the bias at the transition state as (1 − g)·r·t, with growth rate r > 0 and efficiency 0 < g ≤ 1, so the barrier falls by g·r·t.

In the theorems, t is the simulation time, k is the unbiased escape rate constant, and b = g·r/(k_B·T), with k_B Boltzmann's constant, is the logarithmic growth rate of the escape rate. All three are positive. The escape rate k·exp(b·t) and the resulting survival probability S(t) = exp(−k·(exp(b·t) − 1)/b) are taken as given. The probability density of escape times is f = −dS/dt.
-/

open Real

namespace EscapeTimesInMetadynamicsWithAn

/-- The escape time density −dS/dt equals the escape rate k·exp(b·t) times the survival probability S(t). -/
theorem escape_time_density_eq_rate_mul_survival (t k b : ℝ) (ht : 0 < t) (hk : 0 < k) (hb : 0 < b) :
    -deriv (fun t ↦ exp ((-k) * (exp (b * t) - 1) / b)) t = k * exp (b * t) * exp ((-k) * (exp (b * t) - 1) / b) := by
  have hder : HasDerivAt (fun t ↦ exp ((-k) * (exp (b * t) - 1) / b)) _ t :=
    (((((hasDerivAt_id' _).const_mul b).exp.sub_const 1).const_mul (-k)).div_const b).exp
  rw [hder.deriv]
  field_simp

/-- The logarithm of the escape time density, written as ln(k·exp(b·t)) − k·(exp(b·t) − 1)/b, has the time derivative b − k·exp(b·t). -/
theorem deriv_log_escape_time_density (t k b : ℝ) (ht : 0 < t) (hk : 0 < k) (hb : 0 < b) :
    deriv (fun t ↦ log (k * exp (b * t)) - k * (exp (b * t) - 1) / b) t = b - k * exp (b * t) := by
  have hder : HasDerivAt (fun t ↦ log (k * exp (b * t)) - k * (exp (b * t) - 1) / b) _ t :=
    ((((hasDerivAt_id' _).const_mul b).exp.const_mul k).log (by positivity)).fun_sub (((((hasDerivAt_id' _).const_mul b).exp.sub_const 1).const_mul k).div_const b)
  rw [hder.deriv]
  field_simp

end EscapeTimesInMetadynamicsWithAn
